import Mathlib

/-!
# Harmonic oscillator under a tanh frequency ramp: two algebraic identities

A one-dimensional quantum harmonic oscillator has the squared angular frequency ω²(t) = (wb² + wa²)/2 + (wb² − wa²)·tanh(t/ts)/2. Here t is time, ts > 0 is the ramp's time constant, and wa, wb > 0 are the angular frequencies in the far past and far future. The Heisenberg position operator obeys the mode equation d²u/dt² + ω²(t)u = 0.

The ramp's progress is y = (1 + tanh(t/ts))/2, which lies between 0 and 1. The dimensionless frequencies are n1 = wa·ts/2 and n2 = wb·ts/2. With D = y(1 − y)·d/dy, the mode equation becomes D²u + [n1²(1 − y) + n2²y]u = 0. Writing u = g·f with g = y^(−i·n1)·(1 − y)^(i·n2) gives Dg = −iqg, where q = n1 + (n2 − n1)y, and contributes a term −q² to the coefficient of f.
-/

open Real

namespace HarmonicOscillatorUnderATanhFrequency

/-- At a time t > 0, the squared frequency of the tanh ramp equals wa²(1 − y) + wb²y, where y = (1 + tanh(t/ts))/2 is the progress of the ramp. -/
theorem squared_frequency_linear_in_ramp_progress (t ts wa wb : ℝ) (ht : 0 < t) (hts : 0 < ts) (hwa : 0 < wa) (hwb : 0 < wb) :
    (wb ^ 2 + wa ^ 2) / 2 + (wb ^ 2 - wa ^ 2) * tanh (t / ts) / 2 = wa ^ 2 * (1 - (1 + tanh (t / ts)) / 2) + wb ^ 2 * (1 + tanh (t / ts)) / 2 := by
  ring

/-- For positive n1, n2 and y, the dimensionless squared frequency n1²(1 − y) + n2²y minus the square of q = n1 + (n2 − n1)y equals (n2 − n1)²·y(1 − y). -/
theorem dimensionless_squared_frequency_minus_q_squared (n1 n2 y : ℝ) (hn1 : 0 < n1) (hn2 : 0 < n2) (hy : 0 < y) :
    n1 ^ 2 * (1 - y) + n2 ^ 2 * y - (n1 + (n2 - n1) * y) ^ 2 = (n2 - n1) ^ 2 * y * (1 - y) := by
  ring

end HarmonicOscillatorUnderATanhFrequency
